import Mathlib

/-!
# Edwards–Wilkinson growth front: two identities involving the crossover time

A one-dimensional growth front h, flat at time t = 0 and periodic over the length Ls, obeys the Edwards–Wilkinson equation ∂h/∂t = nus·∂²h/∂y² + η. Here y is position, nus is the constant smoothing coefficient, and η is zero-mean noise with correlation 2·Ds·δ(y−y′)·δ(t−t′). The mean squared width about the mean height is

W² = Ds·Ls/(2π²·nus) · Σ (1 − exp(−8π²·n²·nus·t/Ls²))/n²,

summed over modes n ≥ 1. It saturates at Wₛ² = Ds·Ls/(12·nus). The early and late asymptotes meet at the crossover time t× = π·Ls²/(288·nus). The symbol x denotes the reduced time t/t×. Up to the crossover, W² ≈ Wₛ²·(√x − π·x/12). These expressions are taken as given; the theorems are algebraic identities between their parts, with x, t, Ls, Ds and nus positive.
-/

open Real

namespace EdwardsWilkinsonGrowthFrontTwoIdentities

/-- At the time t = x·t×, the factor 8π²·nus·t/Ls² in the exponents of the mode sum equals π³·x/36. -/
theorem mode_exponent_in_reduced_time (x Ls nus : ℝ) (hx : 0 < x) (hLs : 0 < Ls) (hnus : 0 < nus) :
    8 * π ^ 2 * nus * (x * π * Ls ^ 2 / (288 * nus)) / Ls ^ 2 = π ^ 3 * x / 36 := by
  field_simp
  ring

/-- The term Wₛ²·(π/12)·t/t×, subtracted from the early asymptote of the squared width, equals 2·Ds·t/Ls, the expression for the variance of the mean height. -/
theorem early_width_correction_eq_mean_height_variance (t Ls Ds nus : ℝ) (ht : 0 < t) (hLs : 0 < Ls) (hDs : 0 < Ds) (hnus : 0 < nus) :
    Ds * Ls / (12 * nus) * (π / 12) * t / (π * Ls ^ 2 / (288 * nus)) = 2 * Ds * t / Ls := by
  field_simp
  ring

end EdwardsWilkinsonGrowthFrontTwoIdentities
